import Mathlib

/-!
# DC self-bias of a plasma reactor driven at two harmonics

A discharge is modelled as two sheaths in series behind a blocking capacitor holding a constant bias η. The powered electrode is at η + φ, with φ/V = (1 − x) cos p + x cos(2p + θ). Here V is the summed amplitude, p the fundamental's phase, x (also y) the second harmonic's amplitude fraction, and θ (written t) its phase shift. Floating and bulk voltages are neglected, and each sheath collapses when the other peaks. The peak sheath drops are then U_g = η + a at the grounded electrode and U_p = b − η at the powered one, where a = φ_max is the crest and b = −φ_min the trough depth. Their ratio U_g/U_p is es. A symmetric reactor has es = 1 and η = −(φ_max + φ_min)/2. For θ = 0 the crest is V, and φ/V is quadratic in w = cos p.
-/

open Real

namespace DcSelfBiasOfAPlasma

/-- For positive a, b and es, the bias η = −(a − es·b)/(1 + es) satisfies η + a = −es·(η − b), that is, U_g = es·U_p. -/
theorem self_bias_satisfies_sheath_peak_ratio (a b es : ℝ) (ha : 0 < a) (hb : 0 < b) (hes : 0 < es) :
    (-(a - es * b)) / (1 + es) + a = (-es) * ((-(a - es * b)) / (1 + es) - b) := by
  field_simp
  ring

/-- For x > 0, the quadratic (1 − x)w + x(2w² − 1), which gives φ/V at θ = 0 when w = cos p, has zero derivative with respect to w at w = −(1 − x)/(4x). -/
theorem in_phase_waveform_quadratic_stationary_point (x : ℝ) (hx : 0 < x) :
    deriv (fun w ↦ (1 - x) * w + x * (2 * w ^ 2 - 1)) ((-(1 - x)) / (4 * x)) = 0 := by
  have hder : HasDerivAt (fun w ↦ (1 - x) * w + x * (2 * w ^ 2 - 1)) _ ((-(1 - x)) / (4 * x)) :=
    ((hasDerivAt_id' _).const_mul (1 - x)).fun_add (((((hasDerivAt_id' _).fun_pow 2).const_mul 2).sub_const 1).const_mul x)
  rw [hder.deriv]
  grind

/-- For x > 0, the quadratic for φ/V at θ = 0 takes the value −[x + (1 − x)²/(8x)] at w = −(1 − x)/(4x). -/
theorem in_phase_waveform_quadratic_stationary_value (x : ℝ) (hx : 0 < x) :
    (1 - x) * ((-(1 - x)) / (4 * x)) + x * (2 * ((-(1 - x)) / (4 * x)) ^ 2 - 1) = -(x + (1 - x) ^ 2 / (8 * x)) := by
  field_simp
  ring

/-- For x > 0, the symmetric reactor's bias formula with crest V and trough −V[x + (1 − x)²/(8x)] gives η/V = −1/4 + (3x − 1)²/(16x). -/
theorem symmetric_bias_as_function_of_mixture (x : ℝ) (hx : 0 < x) :
    (-(1 - (x + (1 - x) ^ 2 / (8 * x)))) / 2 = (-1) / 4 + (3 * x - 1) ^ 2 / (16 * x) := by
  field_simp
  ring

/-- For a second-harmonic fraction y > 0 and θ = 0, the symmetric reactor's bias formula with crest V and the trough taken at p = π gives η/V = −y. -/
theorem symmetric_bias_with_trough_at_pi (y : ℝ) (hy : 0 < y) :
    (-(1 + ((1 - y) * cos π + y * cos (2 * π)))) / 2 = -y := by
  simp
  ring

/-- At mixture x = 1/3 and phase shift t, the derivative of φ/V with respect to p is −(2/3)[sin p + sin(2p + t)]. -/
theorem waveform_slope_at_one_third_mixture (p t : ℝ) :
    deriv (fun p ↦ 2 / 3 * cos p + cos (2 * p + t) / 3) p = (-(2 / 3)) * (sin p + sin (2 * p + t)) := by
  have hder : HasDerivAt (fun p ↦ 2 / 3 * cos p + cos (2 * p + t) / 3) _ p :=
    ((hasDerivAt_id' _).cos.const_mul (2 / 3)).fun_add ((((hasDerivAt_id' _).const_mul 2).add_const t).cos.div_const 3)
  rw [hder.deriv]
  ring

end DcSelfBiasOfAPlasma
